import Mathlib

/-!
# Writing a one and a zero through an n-channel access transistor

An n-channel transistor with constant gate voltage connects a bitline, an ideal voltage source, to a storage node of constant capacitance C. Writing a one charges the node from 0 to the bitline voltage B; writing a zero discharges it from B to 0. The current is quasi-static drift in the gradual-channel picture, with depletion charge linear in the channel potential u. The inversion charge vanishes at u = a + B, so a > 0 is the distance of this potential above B. The current is k times the integral of (a + B − u) over u between the two terminal voltages. At time t after the start, y1 is the remaining error of a one (B minus the node voltage), and v0 is the node voltage while writing a zero, which is also its remaining error. An error common to both writes is y, and d is the target error.
-/

open Real

namespace WritingAOneAndAZero

/-- When a one is written, the explicit remaining error y1 has the time derivative −k(a·y1 + y1²/2)/C, as the charging equation requires. -/
theorem error_writing_one_satisfies_charging_equation (a B k C t y1 : ℝ) (ha : 0 < a) (hB : 0 < B) (hk : 0 < k) (hC : 0 < C) (ht : 0 < t)
    (hne : 2 * a + B - B * exp ((-k) * a * t / C) ≠ 0)
    (ey1 : y1 = 2 * a * B * exp ((-k) * a * t / C) / (2 * a + B - B * exp ((-k) * a * t / C))) :
    deriv (fun t ↦ 2 * a * B * exp ((-k) * a * t / C) / (2 * a + B - B * exp ((-k) * a * t / C))) t = (-k) * (a * y1 + y1 ^ 2 / 2) / C := by
  subst ey1
  have hder : HasDerivAt (fun t ↦ 2 * a * B * exp ((-k) * a * t / C) / (2 * a + B - B * exp ((-k) * a * t / C))) _ t :=
    ((((hasDerivAt_id' _).const_mul ((-k) * a)).div_const C).exp.const_mul (2 * a * B)).fun_div (((((hasDerivAt_id' _).const_mul ((-k) * a)).div_const C).exp.const_mul B).const_sub (2 * a + B)) hne
  rw [hder.deriv]
  field_simp
  ring

/-- When a zero is written, the explicit node voltage v0 has the time derivative −k((a + B)·v0 − v0²/2)/C, as the discharging equation requires. -/
theorem voltage_writing_zero_satisfies_discharging_equation (a B k C t v0 : ℝ) (ha : 0 < a) (hB : 0 < B) (hk : 0 < k) (hC : 0 < C) (ht : 0 < t)
    (ev0 : v0 = 2 * (a + B) * B * exp ((-k) * (a + B) * t / C) / (2 * a + B + B * exp ((-k) * (a + B) * t / C))) :
    deriv (fun t ↦ 2 * (a + B) * B * exp ((-k) * (a + B) * t / C) / (2 * a + B + B * exp ((-k) * (a + B) * t / C))) t = (-k) * ((a + B) * v0 - v0 ^ 2 / 2) / C := by
  subst ev0
  have hder : HasDerivAt (fun t ↦ 2 * (a + B) * B * exp ((-k) * (a + B) * t / C) / (2 * a + B + B * exp ((-k) * (a + B) * t / C))) _ t :=
    ((((hasDerivAt_id' _).const_mul ((-k) * (a + B))).div_const C).exp.const_mul (2 * (a + B) * B)).fun_div (((((hasDerivAt_id' _).const_mul ((-k) * (a + B))).div_const C).exp.const_mul B).const_add (2 * a + B)) (by positivity)
  rw [hder.deriv]
  field_simp
  ring

/-- The time to reach the error d is a time constant times a logarithm. The argument of this logarithm for writing a zero minus that for writing a one equals 2B/(2a + B) · (B/d − 1). -/
theorem write_time_log_argument_difference (a B d : ℝ) (ha : 0 < a) (hB : 0 < B) (hd : 0 < d) :
    B / (2 * a + B) * (2 * (a + B) / d - 1) - B / (2 * a + B) * (2 * a / d + 1) = 2 * B / (2 * a + B) * (B / d - 1) := by
  ring

/-- At the same remaining error y, the transistor current for writing a zero minus that for writing a one equals k·y·(B − y). -/
theorem current_difference_at_equal_error (y a B k : ℝ) (hy : 0 < y) (ha : 0 < a) (hB : 0 < B) (hk : 0 < k) :
    k * ((a + B) * y - y ^ 2 / 2) - k * (a * y + y ^ 2 / 2) = k * y * (B - y) := by
  ring

end WritingAOneAndAZero
